import Mathlib

/-!
# Sensitivity of a punch-through drift layer's blocking voltage to thickness and doping

A planar, depleted n-type drift layer of thickness Ws, uniform ionised donor density Ns and permittivity ep lies between ideally conducting p⁺ and n⁺ regions; q is the elementary charge. The built-in potential is neglected. Blocking ends when the peak field reaches the fixed critical field Es. The field falls linearly across the layer, so the blocking voltage is Vs = Es·Ws − q·Ns·Ws²/(2·ep), provided the field stays positive throughout (punch-through). The number us = q·Ns·Ws/(ep·Es), also written u, is the fraction of the peak field lost across the layer; punch-through means 0 < us < 1. To first order, the relative voltage change is S_W·a − S_N·b, where a and b are the relative changes of thickness and donor density, S_W = (1 − u)/(1 − u/2) and S_N = (u/2)/(1 − u/2).
-/

open Real

namespace SensitivityOfAPunchThroughDrift

/-- At fixed thickness and critical field, the relative sensitivity of the punch-through voltage to the donor density, (Ns/Vs)·∂Vs/∂Ns, equals −(us/2)/(1 − us/2), that is, −S_N. -/
theorem relative_voltage_sensitivity_to_doping (Es Ws Ns q ep Vs us : ℝ) (hEs : 0 < Es) (hWs : 0 < Ws) (hNs : 0 < Ns) (hq : 0 < q)
    (hep : 0 < ep) (hne : Vs ≠ 0) (hne1 : 1 - us / 2 ≠ 0)
    (eVs : Vs = Es * Ws - q * Ns * Ws ^ 2 / (2 * ep)) (eus : us = q * Ns * Ws / (ep * Es)) :
    Ns * deriv (fun Ns ↦ Es * Ws - q * Ns * Ws ^ 2 / (2 * ep)) Ns / Vs = (-(us / 2)) / (1 - us / 2) := by
  subst eus eVs
  have hder : HasDerivAt (fun Ns ↦ Es * Ws - q * Ns * Ws ^ 2 / (2 * ep)) _ Ns :=
    ((((hasDerivAt_id' _).const_mul q).mul_const (Ws ^ 2)).div_const (2 * ep)).const_sub (Es * Ws)
  rw [hder.deriv]
  field_simp

/-- For u > 0 and u ≠ 2, the thickness coefficient S_W = (1 − u)/(1 − u/2) and the doping coefficient S_N = (u/2)/(1 − u/2) add up to 1. -/
theorem thickness_and_doping_coefficients_sum_to_one (u : ℝ) (hu : 0 < u) (hne : 1 - u / 2 ≠ 0) :
    (1 - u) / (1 - u / 2) + u / 2 / (1 - u / 2) = 1 := by
  grind

/-- At the thickness ep·Es/(q·Ns), where the field just reaches zero at the far end of the layer, the voltage formula gives ep·Es²/(2·q·Ns). -/
theorem voltage_at_punch_through_boundary (Es Ns q ep : ℝ) (hEs : 0 < Es) (hNs : 0 < Ns) (hq : 0 < q) (hep : 0 < ep) :
    Es * (ep * Es / (q * Ns)) - q * Ns * (ep * Es / (q * Ns)) ^ 2 / (2 * ep) = ep * Es ^ 2 / (2 * q * Ns) := by
  field_simp
  ring

/-- Replacing Ws by Ws·(1 + a) and Ns by Ns·(1 + b) changes the value of the punch-through voltage formula by exactly Es·Ws·[(1 − us)·a − (us/2)·b − (us/2)·(a² + 2ab + a²b)]. -/
theorem voltage_change_for_finite_thickness_and_doping_errors (Es Ws Ns q ep a b Vs us : ℝ) (hEs : 0 < Es) (hWs : 0 < Ws) (hNs : 0 < Ns) (hq : 0 < q)
    (hep : 0 < ep) (eVs : Vs = Es * Ws - q * Ns * Ws ^ 2 / (2 * ep))
    (eus : us = q * Ns * Ws / (ep * Es)) :
    Es * (Ws * (1 + a)) - q * (Ns * (1 + b)) * (Ws * (1 + a)) ^ 2 / (2 * ep) - Vs = Es * Ws * ((1 - us) * a - us / 2 * b - us / 2 * (a ^ 2 + 2 * a * b + a ^ 2 * b)) := by
  subst eus eVs
  field_simp
  ring

end SensitivityOfAPunchThroughDrift
